import Mathlib

/-!
# Yield stress of a capped film and the line energy of a screw dislocation pair

A film of thickness H1 lies between a substrate and a cap of thickness T1. A dislocation with Burgers vector length bs advances through the film and leaves a line at each interface. Equating work and line energy gives the yield stress σ = S·sgen/[2π(1−ν)], with orientation factor S, Poisson ratio ν and sgen = (bs/H1)·lamg. In lamg, k1 and k2 are GfGs/(Gf+Gs) and GfGo/(Gf+Go), with shear moduli Gf (film), Gs (substrate) and Go (cap); B1 and B2 are the cut-off constants at substrate and cap.

For two opposite screw lines in a uniform medium of shear modulus G, at depths T1 and T1+H1 below a free surface, the energy per unit length is (G bs²/4π)[ln(2H1/r₀) + ln(2T1/r₀) + C]. Here r₀ is the core radius, C = ln(1+u) − ln(1+4u(1+u)g), u = T1/H1 and g = sin²φ, with φ the angle between slip-plane normal and film normal.
-/

open Real

namespace YieldStressOfACappedFilm

/-- At fixed cap thickness, the film thickness times the derivative of the scaled yield stress sgen with respect to film thickness equals sgen times −1 + k1/lamg. -/
theorem film_thickness_derivative_of_scaled_yield_stress (bs H1 T1 k1 k2 B1 B2 lamg sgen : ℝ) (hbs : 0 < bs) (hH1 : 0 < H1) (hT1 : 0 < T1)
    (hk1 : 0 < k1) (hk2 : 0 < k2) (hB1 : 0 < B1) (hB2 : 0 < B2) (hne : lamg ≠ 0)
    (elamg : lamg = k1 * log (B1 * H1 / bs) + k2 * log (B2 * T1 / bs))
    (esgen : sgen = bs / H1 * lamg) :
    H1 * deriv (fun H1 ↦ bs / H1 * (k1 * log (B1 * H1 / bs) + k2 * log (B2 * T1 / bs))) H1 = sgen * ((-1) + k1 / lamg) := by
  subst esgen elamg
  have hder : HasDerivAt (fun H1 ↦ bs / H1 * (k1 * log (B1 * H1 / bs) + k2 * log (B2 * T1 / bs))) _ H1 :=
    ((hasDerivAt_const _ bs).fun_div (hasDerivAt_id' _) (by positivity)).fun_mul ((((((hasDerivAt_id' _).const_mul B1).div_const bs).log (by positivity)).const_mul k1).add_const (k2 * log (B2 * T1 / bs)))
  rw [hder.deriv]
  grind

/-- The derivative of the correction C with respect to the ratio u of cap to film thickness, taken at u = 0, is 1 − 4 sin²φ. -/
theorem slope_of_line_energy_correction_at_zero_cap_thickness (g : ℝ) (hg : 0 < g) :
    deriv (fun u ↦ log (1 + u) - log (1 + 4 * u * (1 + u) * g)) 0 = 1 - 4 * g := by
  have hder : HasDerivAt (fun u ↦ log (1 + u) - log (1 + 4 * u * (1 + u) * g)) _ 0 :=
    (((hasDerivAt_id' _).const_add 1).log (by positivity)).fun_sub ((((((hasDerivAt_id' _).const_mul 4).fun_mul ((hasDerivAt_id' _).const_add 1)).mul_const g).const_add 1).log (by positivity))
  rw [hder.deriv]
  ring

end YieldStressOfACappedFilm
